import Mathlib

/-!
# Identities behind the bounds on the pessimism factor of a wire's corner delay

The delay of a model wire is D = D₀ + a₁x₁ + a₂x₂ + a₃x₃. Here D₀ is the nominal delay, the aᵢ are sensitivities, and the xᵢ are independent zero-mean Gaussian parameter deviations (such as line width, thickness and relative permittivity) with standard deviations sᵢ. The symbols b1, b2, b3 are the delay contributions bᵢ = |aᵢ|sᵢ, all taken positive.

For k > 0, setting every parameter to its adverse k-sigma value raises the delay above D₀ by the corner shift k(b1 + b2 + b3). The delay variance is b1² + b2² + b3², so the k-sigma shift is k√(b1² + b2² + b3²). The pessimism factor P is the corner shift divided by the k-sigma shift. The two algebraic identities below are the steps from which the bounds 1 ≤ P ≤ √3 follow.
-/

open Real

namespace IdentitiesBehindTheBoundsOnThe

/-- The square of the sum of the three delay contributions exceeds the delay variance, the sum of their squares, by twice the sum of their pairwise products. -/
theorem squared_contribution_sum_sub_variance_eq_twice_pair_products (b1 b2 b3 : ℝ) (hb1 : 0 < b1) (hb2 : 0 < b2) (hb3 : 0 < b3) :
    (b1 + b2 + b3) ^ 2 - (b1 ^ 2 + b2 ^ 2 + b3 ^ 2) = 2 * (b1 * b2 + b1 * b3 + b2 * b3) := by
  ring

/-- Three times the delay variance minus the square of the sum of the three delay contributions equals the sum of the squares of their pairwise differences. -/
theorem three_variance_sub_squared_contribution_sum_eq_squared_differences (b1 b2 b3 : ℝ) (hb1 : 0 < b1) (hb2 : 0 < b2) (hb3 : 0 < b3) :
    3 * (b1 ^ 2 + b2 ^ 2 + b3 ^ 2) - (b1 + b2 + b3) ^ 2 = (b1 - b2) ^ 2 + (b1 - b3) ^ 2 + (b2 - b3) ^ 2 := by
  ring

end IdentitiesBehindTheBoundsOnThe
